import Mathlib

/-!
# Phonon occupation, resistive scattering times and mass defects in a Debye crystal

Phonons in a crystal follow the Debye model, with angular frequency proportional to wavenumber. In equilibrium their occupation is 1/(eˣ − 1), where x = ħω/(k_B T) is the reduced phonon energy. In the temperature derivative, t is the temperature T and w = ħω/k_B. A small drift velocity u of the phonon gas replaces x by x − y, with y = ħq·u/(k_B T) for wavevector q. Resistive scattering is taken with two relaxation times, b1 and b2, of weights p and 1 − p. A point defect with excess mass f0 sits in an elastic medium of density rs and sound speed vs. An incident wave of angular frequency om and unit displacement amplitude makes it exert a force of amplitude f0·om² on the medium; the formulas for the radiated power and the incident intensity are premises.
-/

open Real

namespace PhononOccupationResistiveScatteringTimesAnd

/-- The derivative of the equilibrium phonon occupation with respect to temperature, at fixed phonon frequency, is (x/T) eˣ/(eˣ − 1)², with x = ħω/(k_B T). -/
theorem deriv_phonon_occupation_wrt_temperature (w t : ℝ) (hw : 0 < w) (ht : 0 < t) (hne : exp (w / t) - 1 ≠ 0)
    (hne1 : (exp (w / t) - 1) ^ 2 ≠ 0) :
    deriv (fun t ↦ 1 / (exp (w / t) - 1)) t = w / t / t * exp (w / t) / (exp (w / t) - 1) ^ 2 := by
  have hder : HasDerivAt (fun t ↦ 1 / (exp (w / t) - 1)) _ t :=
    (hasDerivAt_const _ 1).fun_div (((hasDerivAt_const _ w).fun_div (hasDerivAt_id' _) (by positivity)).exp.sub_const 1) hne
  rw [hder.deriv]
  ring

/-- The derivative of the drifting phonon occupation 1/(eˣ⁻ʸ − 1) with respect to the drift term y, at y = 0, is eˣ/(eˣ − 1)². -/
theorem deriv_drifting_occupation_at_zero_drift (x : ℝ) (hx : 0 < x) (hne : exp (x - 0) - 1 ≠ 0) (hne1 : (exp x - 1) ^ 2 ≠ 0) :
    deriv (fun y ↦ 1 / (exp (x - y) - 1)) 0 = exp x / (exp x - 1) ^ 2 := by
  have hder : HasDerivAt (fun y ↦ 1 / (exp (x - y) - 1)) _ 0 :=
    (hasDerivAt_const _ 1).fun_div (((hasDerivAt_id' _).const_sub x).exp.sub_const 1) (by positivity)
  rw [hder.deriv]
  ring

/-- For two resistive relaxation times with weights p and 1 − p, the mean time multiplied by the mean rate exceeds one by p(1 − p)(b1 − b2)²/(b1 b2). -/
theorem mean_time_mul_mean_rate_sub_one (b1 b2 p : ℝ) (hb1 : 0 < b1) (hb2 : 0 < b2) (hp : 0 < p) :
    (p * b1 + (1 - p) * b2) * (p / b1 + (1 - p) / b2) - 1 = p * (1 - p) * (b1 - b2) ^ 2 / (b1 * b2) := by
  field_simp
  ring

/-- The function −1/(eˣ − 1) has the derivative eˣ/(eˣ − 1)² with respect to the reduced phonon energy x > 0. -/
theorem antideriv_of_thermal_weight (x : ℝ) (hx : 0 < x) (hne : exp x - 1 ≠ 0) (hne1 : (exp x - 1) ^ 2 ≠ 0) :
    deriv (fun x ↦ (-1) / (exp x - 1)) x = exp x / (exp x - 1) ^ 2 := by
  have hder : HasDerivAt (fun x ↦ (-1) / (exp x - 1)) _ x :=
    (hasDerivAt_const _ (-1)).fun_div ((hasDerivAt_id' _).exp.sub_const 1) hne
  rw [hder.deriv]
  ring

/-- Dividing the power radiated by the mass defect by the incident wave intensity gives the scattering cross section f0² om⁴/(4π rs² vs⁴). -/
theorem mass_defect_cross_section_from_radiated_power (om vs rs f0 : ℝ) (hom : 0 < om) (hvs : 0 < vs) (hrs : 0 < rs) (hf0 : 0 < f0) :
    (f0 * om ^ 2) ^ 2 * om ^ 2 / (8 * π * rs * vs ^ 3) / (rs * om ^ 2 * vs / 2) = f0 ^ 2 * om ^ 4 / (4 * π * rs ^ 2 * vs ^ 4) := by
  field_simp
  ring

end PhononOccupationResistiveScatteringTimesAnd
